import Mathlib

/-!
# Algebraic identities in Baxter's solution of the Percus–Yevick hard-sphere fluid

Hard spheres of diameter σ and number density n have packing fraction eta = πnσ³/6; lam = 12·eta. Distances r are in units of σ, wavenumbers k in 1/σ. The Ornstein–Zernike equation is closed by no overlap and the Percus–Yevick approximation: the direct correlation function c vanishes for r > 1. Baxter's factorisation gives the structure factor 1/|Q̃(k)|², with Q̃(k) = 1 − lam·∫₀¹exp(ikr)Q(r)dr and Q(r) = (a/2)(r²−1) + b(r−1), where a = (1+2·eta)/(1−eta)² and b = −3·eta/(2(1−eta)²). Here q0 = Q(0), and w, the slope dQ/dr at r = 1⁻, is also the pair distribution function's contact value. Further, ik³Q̃ = U + exp(ik)V, with U = lam·(q0·k²−a) + ik(k²+lam·b) and V = lam·(a−ikw). Zc and Zv are p/(nk_BT), at pressure p and temperature T, by the compressibility and virial routes. The theorems take the closed forms as given.
-/

open Real

namespace AlgebraicIdentitiesInBaxterSSolution

/-- Baxter's quadratic Q(r), evaluated at r = 0, equals q0 = −1/(2(1−eta)). -/
theorem baxter_function_at_origin (eta q0 : ℝ) (heta : 0 < eta) (hne : 2 * (1 - eta) ≠ 0) (hne1 : (1 - eta) ^ 2 ≠ 0)
    (hne2 : 2 * (1 - eta) ^ 2 ≠ 0) (eq0 : q0 = (-1) / (2 * (1 - eta))) :
    (1 + 2 * eta) / (1 - eta) ^ 2 / 2 * (0 ^ 2 - 1) + (-3) * eta / (2 * (1 - eta) ^ 2) * (0 - 1) = q0 := by
  subst eq0
  grind

/-- The sum a + b, which is the slope of Q just inside r = 1, equals w = (1+eta/2)/(1−eta)². -/
theorem baxter_slope_at_core_edge (eta a b w : ℝ) (heta : 0 < eta) (hne : (1 - eta) ^ 2 ≠ 0) (hne1 : 2 * (1 - eta) ^ 2 ≠ 0)
    (ea : a = (1 + 2 * eta) / (1 - eta) ^ 2) (eb : b = (-3) * eta / (2 * (1 - eta) ^ 2))
    (ew : w = (1 + eta / 2) / (1 - eta) ^ 2) :
    a + b = w := by
  subst ew eb ea
  field_simp
  ring

/-- The coefficient b and the boundary value q0 satisfy b + lam·q0²/2 = 0, stated with 1 added to both sides. -/
theorem b_plus_half_lam_q0_sq_vanishes (eta b lam q0 : ℝ) (heta : 0 < eta) (hne : 2 * (1 - eta) ^ 2 ≠ 0)
    (hne1 : 2 * (1 - eta) ≠ 0) (eb : b = (-3) * eta / (2 * (1 - eta) ^ 2))
    (elam : lam = 12 * eta) (eq0 : q0 = (-1) / (2 * (1 - eta))) :
    b + lam * q0 ^ 2 / 2 + 1 = 1 := by
  subst eq0 elam eb
  field_simp
  ring

/-- The coefficients a, b and the boundary values q0, w of Baxter's function satisfy b² − 2a·q0 = w². -/
theorem b_sq_minus_two_a_q0_eq_w_sq (eta a b q0 w : ℝ) (heta : 0 < eta) (hne : (1 - eta) ^ 2 ≠ 0)
    (hne1 : 2 * (1 - eta) ^ 2 ≠ 0) (hne2 : 2 * (1 - eta) ≠ 0)
    (ea : a = (1 + 2 * eta) / (1 - eta) ^ 2) (eb : b = (-3) * eta / (2 * (1 - eta) ^ 2))
    (eq0 : q0 = (-1) / (2 * (1 - eta))) (ew : w = (1 + eta / 2) / (1 - eta) ^ 2) :
    b ^ 2 - 2 * a * q0 = w ^ 2 := by
  subst ew eq0 eb ea
  field_simp
  ring

/-- At a distance r inward from the edge of the core, Baxter's quadratic is Q(1−r) = −w·r + a·r²/2. -/
theorem baxter_function_expanded_about_core_edge (eta r a w : ℝ) (heta : 0 < eta) (hr : 0 < r) (hne : (1 - eta) ^ 2 ≠ 0)
    (hne1 : 2 * (1 - eta) ^ 2 ≠ 0) (ea : a = (1 + 2 * eta) / (1 - eta) ^ 2)
    (ew : w = (1 + eta / 2) / (1 - eta) ^ 2) :
    (1 + 2 * eta) / (1 - eta) ^ 2 / 2 * ((1 - r) ^ 2 - 1) + (-3) * eta / (2 * (1 - eta) ^ 2) * (1 - r - 1) = (-w) * r + a * r ^ 2 / 2 := by
  subst ew ea
  field_simp
  ring

/-- The Wertheim–Thiele polynomial −a² + 6·eta·(a+b)²·r − eta·a²·r³/2, which gives the direct correlation function inside the core, takes the value −w at r = 1. -/
theorem direct_correlation_at_core_edge_eq_neg_w (eta w : ℝ) (heta : 0 < eta) (hne : (1 - eta) ^ 2 ≠ 0) (hne1 : 2 * (1 - eta) ^ 2 ≠ 0)
    (ew : w = (1 + eta / 2) / (1 - eta) ^ 2) :
    (-((1 + 2 * eta) / (1 - eta) ^ 2) ^ 2) + 6 * eta * ((1 + 2 * eta) / (1 - eta) ^ 2 + (-3) * eta / (2 * (1 - eta) ^ 2)) ^ 2 * 1 - eta * ((1 + 2 * eta) / (1 - eta) ^ 2) ^ 2 * 1 ^ 3 / 2 = -w := by
  subst ew
  grind

/-- With the contact value w = (1+eta/2)/(1−eta)², the virial expression 1 + 4·eta·w equals Zv = (1+2·eta+3·eta²)/(1−eta)². -/
theorem virial_equation_of_state_from_contact_value (eta Zv w : ℝ) (heta : 0 < eta) (hne : (1 - eta) ^ 2 ≠ 0)
    (eZv : Zv = (1 + 2 * eta + 3 * eta ^ 2) / (1 - eta) ^ 2)
    (ew : w = (1 + eta / 2) / (1 - eta) ^ 2) :
    1 + 4 * eta * w = Zv := by
  subst ew eZv
  grind

/-- The compressibility-route result Zc = (1+eta+eta²)/(1−eta)³ and the virial-route result Zv differ by Zc − Zv = 3·eta³/(1−eta)³. -/
theorem compressibility_minus_virial_route (eta Zc Zv : ℝ) (heta : 0 < eta) (hne : (1 - eta) ^ 3 ≠ 0) (hne1 : (1 - eta) ^ 2 ≠ 0)
    (eZc : Zc = (1 + eta + eta ^ 2) / (1 - eta) ^ 3)
    (eZv : Zv = (1 + 2 * eta + 3 * eta ^ 2) / (1 - eta) ^ 2) :
    Zc - Zv = 3 * eta ^ 3 / (1 - eta) ^ 3 := by
  subst eZv eZc
  field_simp
  ring

end AlgebraicIdentitiesInBaxterSSolution
